import Mathlib

/-!
# Contact resistance of a wrap-around nanowire contact

A cylindrical germanium core of radius r and uniform resistivity rho is enclosed by a germanide shell from x = 0 to x = L, where x runs along the wire axis. A steady total current I0 enters the core at x = 0 and leaves through the ohmic interface, whose specific contact resistivity (resistance times area) is rc. The shell is an equipotential at zero potential, and no current passes the end face at x = L. The core potential is taken as nearly uniform over each cross-section. Under these premises it varies along x as cosh((L − x)/LT), with the transfer length LT = √(rc·r/(2·rho)). The theorems start from this potential, with its prefactor written out. The contact resistance is the core potential at x = 0 divided by I0.
-/

open Real

namespace ContactResistanceOfAWrapAround

/-- For the given core potential, the axial current that Ohm's law yields at the contact entrance x = 0 equals the total current I0. -/
theorem entrance_current_eq_total_current (rho rc r L I0 : ℝ) (hrho : 0 < rho) (hrc : 0 < rc) (hr : 0 < r) (hL : 0 < L)
    (hI0 : 0 < I0) :
    (-(π * r ^ 2 / rho)) * deriv (fun x ↦ I0 * rho * √(rc * r / (2 * rho)) / (π * r ^ 2) * cosh ((L - x) / √(rc * r / (2 * rho))) / sinh (L / √(rc * r / (2 * rho)))) 0 = I0 := by
  have hder : HasDerivAt (fun x ↦ I0 * rho * √(rc * r / (2 * rho)) / (π * r ^ 2) * cosh ((L - x) / √(rc * r / (2 * rho))) / sinh (L / √(rc * r / (2 * rho)))) _ 0 :=
    ((((hasDerivAt_id' _).const_sub L).div_const (√(rc * r / (2 * rho)))).cosh.const_mul (I0 * rho * √(rc * r / (2 * rho)) / (π * r ^ 2))).div_const (sinh (L / √(rc * r / (2 * rho))))
  rw [hder.deriv]
  field_simp
  ring

/-- The core potential at the entrance divided by the total current equals rc/(2π·r·LT) times the hyperbolic cotangent of L/LT. -/
theorem contact_resistance_eq_coth_form (rho rc r L I0 LT : ℝ) (hrho : 0 < rho) (hrc : 0 < rc) (hr : 0 < r) (hL : 0 < L)
    (hI0 : 0 < I0) (eLT : LT = √(rc * r / (2 * rho))) :
    I0 * rho * √(rc * r / (2 * rho)) / (π * r ^ 2) * cosh ((L - 0) / √(rc * r / (2 * rho))) / sinh (L / √(rc * r / (2 * rho))) / I0 = rc * cosh (L / LT) / (sinh (L / LT) * 2 * π * r * LT) := by
  subst eLT
  grind

end ContactResistanceOfAWrapAround
